import Mathlib

/-!
# Wall taper in a diffusion-limited selective recess etch

A dilute reactant etches a slot sideways into a layered stack and slowly attacks both walls. Diffusion is quasi-steady and one-dimensional, reactions are first order, and wall slopes are small. Wall consumption and gap widening are neglected, except in the curvature factor (wall-profile curvature times S1·l1).

x is the distance from the mouth, L1 the etch front's depth, t1 the time, C1 the mouth concentration (with external transfer coefficient km1, the reservoir concentration), D1 the diffusivity, k1 and kw1 the front and wall rate constants, and l1 = D1/k1. q1 counts reactant molecules consumed per volume removed at the front; r1 is the walls' corresponding demand divided by q1. v1 = k1·C1/q1 is the initial front speed, S1 = r1·k1/kw1 the intrinsic selectivity, h1 the initial gap, y1 the thickness lost by one wall, and z = 2·y1/h1 the fractional widening.
-/

open Real

namespace WallTaperInADiffusionLimited

/-- For the linear concentration profile C1·(l1 + L1 − x)/(l1 + L1), the gradient times −l1 equals the front concentration C1/(1 + L1/l1). -/
theorem linear_profile_meets_front_flux_condition (x L1 l1 C1 : ℝ) (hx : 0 < x) (hL1 : 0 < L1) (hl1 : 0 < l1) (hC1 : 0 < C1) :
    (-l1) * deriv (fun x ↦ C1 * (l1 + L1 - x) / (l1 + L1)) x = C1 / (1 + L1 / l1) := by
  have hder : HasDerivAt (fun x ↦ C1 * (l1 + L1 - x) / (l1 + L1)) _ x :=
    (((hasDerivAt_id' _).const_sub (l1 + L1)).const_mul C1).div_const (l1 + L1)
  rw [hder.deriv]
  field_simp

/-- With the front concentration C_f = C1/(1 + L1/l1), the profile C_f·(1 + (L1 − x)/l1) takes the value C1 at the mouth, x = 0. -/
theorem linear_profile_meets_mouth_concentration (L1 l1 C1 : ℝ) (hL1 : 0 < L1) (hl1 : 0 < l1) (hC1 : 0 < C1) :
    C1 / (1 + L1 / l1) * (1 + (L1 - 0) / l1) = C1 := by
  field_simp
  ring

/-- The flux consumed at the front, k1 times the front concentration, equals C1 divided by the sum of the reaction resistance 1/k1 and the slot resistance L1/D1. -/
theorem front_flux_as_two_resistances_in_series (L1 C1 D1 k1 : ℝ) (hL1 : 0 < L1) (hC1 : 0 < C1) (hD1 : 0 < D1) (hk1 : 0 < k1) :
    k1 * C1 / (1 + L1 / (D1 / k1)) = C1 / (1 / k1 + L1 / D1) := by
  field_simp

/-- At positive times, the depth L = l1·(√(1 + 2·v1·t1/l1) − 1) has the time derivative v1/(1 + L/l1). -/
theorem recess_depth_satisfies_front_speed_equation (l1 v1 t1 : ℝ) (hl1 : 0 < l1) (hv1 : 0 < v1) (ht1 : 0 < t1)
    (hne : 1 + (√(1 + 2 * v1 * t1 / l1) - 1) ≠ 0) :
    deriv (fun t1 ↦ l1 * (√(1 + 2 * v1 * t1 / l1) - 1)) t1 = v1 / (1 + (√(1 + 2 * v1 * t1 / l1) - 1)) := by
  have hder : HasDerivAt (fun t1 ↦ l1 * (√(1 + 2 * v1 * t1 / l1) - 1)) _ t1 :=
    ((((((hasDerivAt_id' _).const_mul (2 * v1)).div_const l1).const_add 1).sqrt (by positivity)).sub_const 1).const_mul l1
  rw [hder.deriv]
  grind

/-- The front speed times L1/D1, which is the ratio of the diffusion time to the time scale of the front's advance, equals (C1/q1)·L1/(l1 + L1) with l1 = D1/k1. -/
theorem ratio_of_diffusion_time_to_front_advance_time (L1 C1 D1 k1 q1 : ℝ) (hL1 : 0 < L1) (hC1 : 0 < C1) (hD1 : 0 < D1) (hk1 : 0 < k1)
    (hq1 : 0 < q1) :
    k1 * C1 / q1 / (1 + L1 / (D1 / k1)) * L1 / D1 = C1 / q1 * L1 / (D1 / k1 + L1) := by
  field_simp

/-- For a reservoir at concentration C1, take the front concentration C_f = C1/(1 + k1/km1 + L1/l1) and the mouth concentration C_f·(1 + L1/l1). The transfer flux from the reservoir to the mouth then equals the consumption k1·C_f at the front. -/
theorem front_concentration_balances_external_transfer (L1 l1 C1 k1 km1 : ℝ) (hL1 : 0 < L1) (hl1 : 0 < l1) (hC1 : 0 < C1) (hk1 : 0 < k1)
    (hkm1 : 0 < km1) :
    km1 * (C1 - C1 / (1 + k1 / km1 + L1 / l1) * (1 + L1 / l1)) = k1 * C1 / (1 + k1 / km1 + L1 / l1) := by
  field_simp
  ring

/-- The derivative with respect to x of the wall loss [(L1 − x) + (L1 − x)²/(2·l1)]/S1 is −(1 + (L1 − x)/l1)/S1. -/
theorem slope_of_parabolic_wall_loss (x L1 l1 S1 : ℝ) (hx : 0 < x) (hL1 : 0 < L1) (hl1 : 0 < l1) (hS1 : 0 < S1) :
    -deriv (fun x ↦ (L1 - x + (L1 - x) ^ 2 / (2 * l1)) / S1) x = (1 + (L1 - x) / l1) / S1 := by
  have hder : HasDerivAt (fun x ↦ (L1 - x + (L1 - x) ^ 2 / (2 * l1)) / S1) _ x :=
    (((hasDerivAt_id' _).const_sub L1).fun_add ((((hasDerivAt_id' _).const_sub L1).fun_pow 2).div_const (2 * l1))).div_const S1
  rw [hder.deriv]
  ring

/-- With l1 = D1/k1 and S1 = r1·k1/kw1, the wall loss at the mouth, [L1 + L1²/(2·l1)]/S1, is the sum of kw1·L1/(r1·k1) and the term kw1·L1²/(2·r1·D1), which does not contain k1. -/
theorem mouth_loss_in_terms_of_rate_constants (L1 D1 k1 kw1 r1 : ℝ) (hL1 : 0 < L1) (hD1 : 0 < D1) (hk1 : 0 < k1) (hkw1 : 0 < kw1)
    (hr1 : 0 < r1) :
    (L1 + L1 ^ 2 / (2 * D1 / k1)) / (r1 * k1 / kw1) = kw1 * L1 / (r1 * k1) + kw1 * L1 ^ 2 / (2 * r1 * D1) := by
  field_simp

/-- The curvature factor (1 + r1·z)/(1 + z), which includes wall consumption and gap widening, equals 1 plus the correction (r1 − 1)·z/(1 + z). -/
theorem curvature_factor_as_one_plus_correction (z r1 : ℝ) (hz : 0 < z) (hr1 : 0 < r1) :
    (1 + r1 * z) / (1 + z) = 1 + (r1 - 1) * z / (1 + z) := by
  field_simp
  ring

/-- With z = 2·y1/h1, the derivative of r1·y1 + (1 − r1)·(h1/2)·ln(1 + z) with respect to y1 is (1 + r1·z)/(1 + z), the curvature factor for a constant diffusivity. -/
theorem curvature_factor_antiderivative_for_constant_diffusivity (h1 y1 r1 : ℝ) (hh1 : 0 < h1) (hy1 : 0 < y1) (hr1 : 0 < r1) :
    deriv (fun y1 ↦ r1 * y1 + (1 - r1) * h1 / 2 * log (1 + 2 * y1 / h1)) y1 = (1 + r1 * 2 * y1 / h1) / (1 + 2 * y1 / h1) := by
  have hder : HasDerivAt (fun y1 ↦ r1 * y1 + (1 - r1) * h1 / 2 * log (1 + 2 * y1 / h1)) _ y1 :=
    ((hasDerivAt_id' _).const_mul r1).fun_add ((((((hasDerivAt_id' _).const_mul 2).div_const h1).const_add 1).log (by positivity)).const_mul ((1 - r1) * h1 / 2))
  rw [hder.deriv]
  field_simp
  ring

/-- With z = 2·y1/h1, the derivative of (h1/2)·[r1·ln(1 + z) + (1 − r1)·z/(1 + z)] with respect to y1 is (1 + r1·z)/(1 + z)², the curvature factor for a diffusivity proportional to the local gap. -/
theorem curvature_factor_antiderivative_for_gap_proportional_diffusivity (h1 y1 r1 : ℝ) (hh1 : 0 < h1) (hy1 : 0 < y1) (hr1 : 0 < r1) :
    deriv (fun y1 ↦ h1 / 2 * (r1 * log (1 + 2 * y1 / h1) + (1 - r1) * (2 * y1 / h1) / (1 + 2 * y1 / h1))) y1 = (1 + r1 * 2 * y1 / h1) / (1 + 2 * y1 / h1) ^ 2 := by
  have hder : HasDerivAt (fun y1 ↦ h1 / 2 * (r1 * log (1 + 2 * y1 / h1) + (1 - r1) * (2 * y1 / h1) / (1 + 2 * y1 / h1))) _ y1 :=
    (((((((hasDerivAt_id' _).const_mul 2).div_const h1).const_add 1).log (by positivity)).const_mul r1).fun_add (((((hasDerivAt_id' _).const_mul 2).div_const h1).const_mul (1 - r1)).fun_div ((((hasDerivAt_id' _).const_mul 2).div_const h1).const_add 1) (by positivity))).const_mul (h1 / 2)
  rw [hder.deriv]
  field_simp
  ring

end WallTaperInADiffusionLimited
